import Mathlib

/-!
# Cathode field and ion drift in an oxide film under constant voltage

A planar oxide film, initially free of ions, lies between a copper anode and a cathode at constant voltage Vs. The anode supplies unlimited positive copper ions, the only mobile charge, which drift without diffusion. ds is the film thickness, ms the ion mobility (independent of field and position) and ts the time since the voltage was applied. Until the first ions arrive, the cathode field is taken as Ecs = (Vs/ds)/(1 − ths), with ths = ms·Vs·ts/(2·ds²).

Fs is a fixed threshold for the cathode field, tths = (2·ds/ms)·(ds/Vs − 1/Fs) the time at which the field reaches it, and rs = Vs/(ds·Fs) the ratio of initial field to threshold. For a thermally activated mobility, TT is the absolute temperature and as1 the activation energy divided by the Boltzmann constant; the ion arrival time is then proportional to exp(as1/TT).
-/

open Real

namespace CathodeFieldAndIonDriftIn

/-- The time derivative of the cathode field equals the mobility times the square of that field, divided by twice the film thickness. -/
theorem cathode_field_growth_rate (Vs ds ms ts Ecs : ℝ) (hVs : 0 < Vs) (hds : 0 < ds) (hms : 0 < ms) (hts : 0 < ts)
    (hne : 1 - ms * Vs * ts / (2 * ds ^ 2) ≠ 0)
    (eEcs : Ecs = Vs / ds / (1 - ms * Vs * ts / (2 * ds ^ 2))) :
    deriv (fun ts ↦ Vs / ds / (1 - ms * Vs * ts / (2 * ds ^ 2))) ts = ms * Ecs ^ 2 / (2 * ds) := by
  subst eEcs
  have hder : HasDerivAt (fun ts ↦ Vs / ds / (1 - ms * Vs * ts / (2 * ds ^ 2))) _ ts :=
    (hasDerivAt_const _ (Vs / ds)).fun_div ((((hasDerivAt_id' _).const_mul (ms * Vs)).div_const (2 * ds ^ 2)).const_sub 1) hne
  rw [hder.deriv]
  field_simp
  ring

/-- At time zero, the formula for the cathode field gives the voltage divided by the film thickness. -/
theorem cathode_field_at_time_zero (Vs ds ms : ℝ) (hVs : 0 < Vs) (hds : 0 < ds) (hms : 0 < ms)
    (hne : 1 - ms * Vs * 0 / (2 * ds ^ 2) ≠ 0) :
    Vs / ds / (1 - ms * Vs * 0 / (2 * ds ^ 2)) = Vs / ds := by
  ring

/-- The ion front position −2·ds·ln(1 − ms·Vs·ts/(2·ds²)) changes in time at a rate equal to the mobility times the cathode field. -/
theorem ion_front_velocity_eq_mobility_mul_cathode_field (Vs ds ms ts Ecs : ℝ) (hVs : 0 < Vs) (hds : 0 < ds) (hms : 0 < ms) (hts : 0 < ts)
    (hne : 1 - ms * Vs * ts / (2 * ds ^ 2) ≠ 0)
    (eEcs : Ecs = Vs / ds / (1 - ms * Vs * ts / (2 * ds ^ 2))) :
    deriv (fun ts ↦ (-2) * ds * log (1 - ms * Vs * ts / (2 * ds ^ 2))) ts = ms * Ecs := by
  subst eEcs
  have hder : HasDerivAt (fun ts ↦ (-2) * ds * log (1 - ms * Vs * ts / (2 * ds ^ 2))) _ ts :=
    (((((hasDerivAt_id' _).const_mul (ms * Vs)).div_const (2 * ds ^ 2)).const_sub 1).log hne).const_mul ((-2) * ds)
  rw [hder.deriv]
  field_simp

/-- At fixed time, thickness and mobility, the logarithmic derivative of the cathode field with respect to the logarithm of the voltage is 1/(1 − ths). -/
theorem cathode_field_log_sensitivity_to_voltage (Vs ds ms ts Ecs ths : ℝ) (hVs : 0 < Vs) (hds : 0 < ds) (hms : 0 < ms) (hts : 0 < ts)
    (hne : 1 - ms * Vs * ts / (2 * ds ^ 2) ≠ 0) (hne1 : Ecs ≠ 0) (hne2 : 1 - ths ≠ 0)
    (eEcs : Ecs = Vs / ds / (1 - ms * Vs * ts / (2 * ds ^ 2)))
    (eths : ths = ms * Vs * ts / (2 * ds ^ 2)) :
    Vs * deriv (fun Vs ↦ Vs / ds / (1 - ms * Vs * ts / (2 * ds ^ 2))) Vs / Ecs = 1 / (1 - ths) := by
  subst eths eEcs
  have hder : HasDerivAt (fun Vs ↦ Vs / ds / (1 - ms * Vs * ts / (2 * ds ^ 2))) _ Vs :=
    ((hasDerivAt_id' _).div_const ds).fun_div (((((hasDerivAt_id' _).const_mul ms).mul_const ts).div_const (2 * ds ^ 2)).const_sub 1) hne
  rw [hder.deriv]
  field_simp
  ring

/-- At fixed time, voltage and mobility, the logarithmic derivative of the cathode field with respect to the logarithm of the film thickness is −(1 + ths)/(1 − ths). -/
theorem cathode_field_log_sensitivity_to_thickness (Vs ds ms ts Ecs ths : ℝ) (hVs : 0 < Vs) (hds : 0 < ds) (hms : 0 < ms) (hts : 0 < ts)
    (hne : 1 - ms * Vs * ts / (2 * ds ^ 2) ≠ 0) (hne1 : Ecs ≠ 0) (hne2 : 1 - ths ≠ 0)
    (eEcs : Ecs = Vs / ds / (1 - ms * Vs * ts / (2 * ds ^ 2)))
    (eths : ths = ms * Vs * ts / (2 * ds ^ 2)) :
    ds * deriv (fun ds ↦ Vs / ds / (1 - ms * Vs * ts / (2 * ds ^ 2))) ds / Ecs = (-(1 + ths)) / (1 - ths) := by
  subst eths eEcs
  have hder : HasDerivAt (fun ds ↦ Vs / ds / (1 - ms * Vs * ts / (2 * ds ^ 2))) _ ds :=
    ((hasDerivAt_const _ Vs).fun_div (hasDerivAt_id' _) (by positivity)).fun_div (((hasDerivAt_const _ (ms * Vs * ts)).fun_div (((hasDerivAt_id' _).fun_pow 2).const_mul 2) (by positivity)).const_sub 1) hne
  rw [hder.deriv]
  field_simp
  ring

/-- At fixed thickness, mobility and threshold field, the logarithmic derivative of the threshold time with respect to the logarithm of the voltage is −1/(1 − rs). -/
theorem threshold_time_log_sensitivity_to_voltage (Vs ds ms Fs rs tths : ℝ) (hVs : 0 < Vs) (hds : 0 < ds) (hms : 0 < ms) (hFs : 0 < Fs)
    (hne : tths ≠ 0) (hne1 : 1 - rs ≠ 0) (ers : rs = Vs / (ds * Fs))
    (etths : tths = 2 * ds / ms * (ds / Vs - 1 / Fs)) :
    Vs * deriv (fun Vs ↦ 2 * ds / ms * (ds / Vs - 1 / Fs)) Vs / tths = (-1) / (1 - rs) := by
  subst etths ers
  have hder : HasDerivAt (fun Vs ↦ 2 * ds / ms * (ds / Vs - 1 / Fs)) _ Vs :=
    (((hasDerivAt_const _ ds).fun_div (hasDerivAt_id' _) (by positivity)).sub_const (1 / Fs)).const_mul (2 * ds / ms)
  rw [hder.deriv]
  field_simp
  ring

/-- At fixed voltage, mobility and threshold field, the logarithmic derivative of the threshold time with respect to the logarithm of the film thickness is (2 − rs)/(1 − rs). -/
theorem threshold_time_log_sensitivity_to_thickness (Vs ds ms Fs rs tths : ℝ) (hVs : 0 < Vs) (hds : 0 < ds) (hms : 0 < ms) (hFs : 0 < Fs)
    (hne : tths ≠ 0) (hne1 : 1 - rs ≠ 0) (ers : rs = Vs / (ds * Fs))
    (etths : tths = 2 * ds / ms * (ds / Vs - 1 / Fs)) :
    ds * deriv (fun ds ↦ 2 * ds / ms * (ds / Vs - 1 / Fs)) ds / tths = (2 - rs) / (1 - rs) := by
  subst etths ers
  have hder : HasDerivAt (fun ds ↦ 2 * ds / ms * (ds / Vs - 1 / Fs)) _ ds :=
    (((hasDerivAt_id' _).const_mul 2).div_const ms).fun_mul (((hasDerivAt_id' _).div_const Vs).sub_const (1 / Fs))
  rw [hder.deriv]
  field_simp
  ring

/-- The temperature derivative of the thermal factor exp(as1/TT) in the arrival time, divided by the factor itself, is −as1/TT². -/
theorem arrival_time_thermal_factor_relative_derivative (as1 TT : ℝ) (has1 : 0 < as1) (hTT : 0 < TT) :
    deriv (fun TT ↦ exp (as1 / TT)) TT / exp (as1 / TT) = (-as1) / TT ^ 2 := by
  have hder : HasDerivAt (fun TT ↦ exp (as1 / TT)) _ TT :=
    ((hasDerivAt_const _ as1).fun_div (hasDerivAt_id' _) (by positivity)).exp
  rw [hder.deriv]
  field_simp
  ring

end CathodeFieldAndIonDriftIn
